import Mathlib

/-!
# Quincke rotation of a sphere and the viscosity of a sheared suspension

An insulating sphere of radius rad in a weakly conducting liquid of viscosity vis can rotate in a steady electric field of strength Ef. Both media are homogeneous and ohmic; surface conduction and inertia are neglected. The sphere has absolute permittivity ep and conductivity sp, the liquid em and sm. The high-frequency polarization factor is (ep − em)/(ep + 2em), the low-frequency one (sp − sm)/(sp + 2sm); dk is the first minus the second, taken as positive. The accumulated surface charge relaxes with time constant t.

For a dilute suspension in simple shear, with the field along the velocity gradient, ph is the volume fraction of spheres, W their angular velocity and W0 the local angular velocity of the liquid, which is half the shear rate. Each sphere exerts the torque 8π·vis·rad³·(W − W0) on the liquid.
-/

open Real

namespace QuinckeRotationOfASphereAnd

/-- The high-frequency polarization factor minus the low-frequency one equals 3(ep·sm − em·sp)/((ep + 2em)(sp + 2sm)). -/
theorem polarization_factor_difference (ep em sp sm : ℝ) (hep : 0 < ep) (hem : 0 < em) (hsp : 0 < sp) (hsm : 0 < sm) :
    (ep - em) / (ep + 2 * em) - (sp - sm) / (sp + 2 * sm) = 3 * (ep * sm - em * sp) / ((ep + 2 * em) * (sp + 2 * sm)) := by
  field_simp
  ring

/-- For a small disturbance of the non-rotating state in a liquid at rest, the electric driving rate minus the charge relaxation rate equals (Ef²/E_c² − 1)/t. Here E_c² = 2vis/(em·t·dk) is the square of the threshold field. -/
theorem growth_rate_in_terms_of_threshold_field (em t rad vis dk Ef : ℝ) (hem : 0 < em) (ht : 0 < t) (hrad : 0 < rad) (hvis : 0 < vis)
    (hdk : 0 < dk) (hEf : 0 < Ef) :
    4 * π * em * rad ^ 3 * dk * Ef * Ef / (8 * π * vis * rad ^ 3) - 1 / t = (Ef ^ 2 / (2 * vis / (em * t * dk)) - 1) / t := by
  field_simp
  ring

/-- Half the torque density of the spheres, divided by the shear rate and the liquid's viscosity, equals (3/2)·ph·(W/W0 − 1). -/
theorem relative_viscosity_reduction_from_torque_density (W rad vis W0 ph : ℝ) (hW : 0 < W) (hrad : 0 < rad) (hvis : 0 < vis) (hW0 : 0 < W0)
    (hph : 0 < ph) :
    3 * ph / (4 * π * rad ^ 3) * 8 * π * vis * rad ^ 3 * (W - W0) / 2 / (2 * W0 * vis) = 3 * ph / 2 * (W / W0 - 1) := by
  field_simp
  ring

end QuinckeRotationOfASphereAnd
